import Mathlib

/-!
# Differential and common-mode quantities at one end of a pair of lines

A differential pair consists of two lines, P and N, with a common ground and the same positive real characteristic impedance Zs. At one end of the pair, vP and vN are the voltages of the lines against ground, and iP and iN are the currents, counted positive into the lines. All are taken here as real numbers.

The differential voltage is defined as vP − vN and the differential current as (iP − iN)/2. The common-mode voltage is (vP + vN)/2 and the common-mode current is iP + iN.

The incident wave for a voltage V, a current I and a reference impedance Z is defined as (V + Z·I)/(2√Z). The incident waves aP and aN on lines P and N use the reference impedance Zs, and the differential mode uses 2·Zs.
-/

open Real

namespace DifferentialAndCommonModeQuantitiesAt

/-- For real voltages and currents, the differential power plus the common-mode power, each the product of the mode's voltage and current, equals the sum of the powers entering lines P and N. -/
theorem differential_plus_common_mode_power_eq_line_powers (vP vN iP iN : ℝ) :
    (vP - vN) * (iP - iN) / 2 + (vP + vN) * (iP + iN) / 2 = vP * iP + vN * iN := by
  ring

/-- The incident wave formed from the differential voltage and current with reference impedance 2·Zs equals (aP − aN)/√2, the difference of the incident waves on the two lines divided by √2. -/
theorem differential_incident_wave_eq_line_wave_difference_div_sqrt_two (Zs vP vN iP iN aN aP : ℝ) (hZs : 0 < Zs) (eaN : aN = (vN + Zs * iN) / (2 * √Zs))
    (eaP : aP = (vP + Zs * iP) / (2 * √Zs)) :
    (vP - vN + 2 * Zs * (iP - iN) / 2) / (2 * √(2 * Zs)) = (aP - aN) / √2 := by
  subst eaP eaN
  simp
  ring

end DifferentialAndCommonModeQuantitiesAt
